import Mathlib

/-!
# Gas diffusion in cylindrical pores: pressure limits, temperature exponent and coating front

A dilute precursor diffuses through long, straight cylindrical pores. Wall drag and carrier-gas drag are assumed to add: 1/D = 1/D_K + 1/D_m, with Knudsen diffusivity D_K = 2rv/3 (pore radius r, mean molecular speed v) and molecular diffusivity D_m.

The first two theorems average D, weighted by cross-section, over two radii r1, r2 with equal total pore lengths. In the first, yy = 2v/(3D_m); in the second, yy = 3D_m/(2v).

In the third, tt is temperature and kk/tt = D_K/D_m (hard spheres, fixed pressure and radius), with D_K ∝ √tt.

In the fourth, precursor in quasi-steady Knudsen flow reacts irreversibly at a sharp front: rr is the constant pore radius, vv the mean speed, nn the constant gas number density at the mouth, kk the molecules bound per wall area at saturation, tt time, and lf the front's distance from the mouth.
-/

open Real

namespace GasDiffusionInCylindricalPoresPressure

/-- For two pore radii, the averaged diffusivity divided by its Knudsen value has derivative −(r1⁴ + r2⁴)/(r1³ + r2³) with respect to yy = 2v/(3D_m) at yy = 0, the low-pressure limit. -/
theorem two_radii_diffusivity_slope_at_low_pressure (r1 r2 : ℝ) (hr1 : 0 < r1) (hr2 : 0 < r2) (hne : 1 + 0 * r1 ≠ 0) (hne1 : 1 + 0 * r2 ≠ 0) :
    deriv (fun yy ↦ (r1 ^ 3 / (1 + yy * r1) + r2 ^ 3 / (1 + yy * r2)) / (r1 ^ 3 + r2 ^ 3)) 0 = (-(r1 ^ 4 + r2 ^ 4)) / (r1 ^ 3 + r2 ^ 3) := by
  have hder : HasDerivAt (fun yy ↦ (r1 ^ 3 / (1 + yy * r1) + r2 ^ 3 / (1 + yy * r2)) / (r1 ^ 3 + r2 ^ 3)) _ 0 :=
    (((hasDerivAt_const _ (r1 ^ 3)).fun_div (((hasDerivAt_id' _).mul_const r1).const_add 1) (by positivity)).fun_add ((hasDerivAt_const _ (r2 ^ 3)).fun_div (((hasDerivAt_id' _).mul_const r2).const_add 1) (by positivity))).div_const (r1 ^ 3 + r2 ^ 3)
  rw [hder.deriv]
  ring

/-- For two pore radii, the averaged diffusivity divided by D_m has derivative −(r1 + r2)/(r1² + r2²) with respect to yy = 3D_m/(2v) at yy = 0, the high-pressure limit. -/
theorem two_radii_diffusivity_slope_at_high_pressure (r1 r2 : ℝ) (hr1 : 0 < r1) (hr2 : 0 < r2) (hne : 0 + r1 ≠ 0) (hne1 : 0 + r2 ≠ 0) :
    deriv (fun yy ↦ (r1 ^ 3 / (yy + r1) + r2 ^ 3 / (yy + r2)) / (r1 ^ 2 + r2 ^ 2)) 0 = (-(r1 + r2)) / (r1 ^ 2 + r2 ^ 2) := by
  have hder : HasDerivAt (fun yy ↦ (r1 ^ 3 / (yy + r1) + r2 ^ 3 / (yy + r2)) / (r1 ^ 2 + r2 ^ 2)) _ 0 :=
    (((hasDerivAt_const _ (r1 ^ 3)).fun_div ((hasDerivAt_id' _).add_const r1) (by positivity)).fun_add ((hasDerivAt_const _ (r2 ^ 3)).fun_div ((hasDerivAt_id' _).add_const r2) (by positivity))).div_const (r1 ^ 2 + r2 ^ 2)
  rw [hder.deriv]
  field_simp
  ring

/-- For a single-pore diffusivity D proportional to √tt/(1 + kk/tt), the local temperature exponent tt · d(ln D)/d(tt) equals 1/2 + y/(1 + y), where y = kk/tt = D_K/D_m. -/
theorem temperature_exponent_of_diffusivity_at_fixed_pressure (kk tt : ℝ) (hkk : 0 < kk) (htt : 0 < tt) :
    tt * deriv (fun tt ↦ log (√tt / (1 + kk / tt))) tt = 1 / 2 + kk / tt / (1 + kk / tt) := by
  have hder : HasDerivAt (fun tt ↦ log (√tt / (1 + kk / tt))) _ tt :=
    (((hasDerivAt_id' _).sqrt (by positivity)).fun_div (((hasDerivAt_const _ kk).fun_div (hasDerivAt_id' _) (by positivity)).const_add 1) (by positivity)).log (by positivity)
  rw [hder.deriv]
  field_simp
  rw [Real.sq_sqrt (by positivity)]
  ring

/-- The front position lf = rr·√(2·vv·nn·tt/(3·kk)) satisfies 2·kk·(d lf/d tt)·lf = 2·vv·rr²·nn/3. This is the balance between consumption at the front and arrival by Knudsen diffusion, multiplied by lf/(π·rr). -/
theorem square_root_front_satisfies_arrival_consumption_balance (rr vv nn kk tt lf : ℝ) (hrr : 0 < rr) (hvv : 0 < vv) (hnn : 0 < nn) (hkk : 0 < kk)
    (htt : 0 < tt) (elf : lf = rr * √(2 * vv * nn * tt / (3 * kk))) :
    2 * kk * deriv (fun tt ↦ rr * √(2 * vv * nn * tt / (3 * kk))) tt * lf = 2 * vv * rr ^ 2 * nn / 3 := by
  subst elf
  have hder : HasDerivAt (fun tt ↦ rr * √(2 * vv * nn * tt / (3 * kk))) _ tt :=
    ((((hasDerivAt_id' _).const_mul (2 * vv * nn)).div_const (3 * kk)).sqrt (by positivity)).const_mul rr
  rw [hder.deriv]
  field_simp

end GasDiffusionInCylindricalPoresPressure
